import Mathlib

/-!
# Hard-sphere collision of an ion with an atom at rest

An ion of mass m1 and speed v hits a free atom of mass m2 at rest. The motion is classical, and the two collide as smooth, rigid, elastic spheres. The reduced mass is mr, and J is the magnitude of the impulse each sphere receives. The angle al lies between the reversed direction of incidence and the line from the target centre to the ion centre at contact.

The centre distance at contact is bb·ln(Aa/x), the closest distance in a head-on collision under the repulsive potential Aa·exp(−r/bb), where r is the distance between the centres. Here Aa is the potential's value at r = 0, bb is its decay length, and x is the kinetic energy of the relative motion before the collision, with x < Aa. The collision cross-section is π times the square of the contact distance.
-/

open Real

namespace HardSphereCollisionOfAnIon

/-- If the impulse is J = 2·mr·v·cos(al), the recoil energy J²/(2·m2) equals the ion's initial kinetic energy times 4·m1·m2/(m1 + m2)² times cos²(al). -/
theorem recoil_energy_from_impulse (m1 m2 v al mr J : ℝ) (hm1 : 0 < m1) (hm2 : 0 < m2) (hv : 0 < v) (hal : 0 < al)
    (emr : mr = m1 * m2 / (m1 + m2)) (eJ : J = 2 * mr * v * cos al) :
    J ^ 2 / (2 * m2) = 4 * m1 * m2 / (m1 + m2) ^ 2 * (m1 * v ^ 2 / 2) * (cos al) ^ 2 := by
  subst eJ emr
  field_simp
  ring

/-- The derivative of the cross-section π·bb²·ln²(Aa/x) with respect to the relative kinetic energy x is −2π·bb²·ln(Aa/x)/x. -/
theorem deriv_cross_section_wrt_relative_energy (x bb Aa : ℝ) (hx : 0 < x) (hbb : 0 < bb) (hAa : 0 < Aa) :
    deriv (fun x ↦ π * bb ^ 2 * (log (Aa / x)) ^ 2) x = (-2) * π * bb ^ 2 * log (Aa / x) / x := by
  have hder : HasDerivAt (fun x ↦ π * bb ^ 2 * (log (Aa / x)) ^ 2) _ x :=
    ((((hasDerivAt_const _ Aa).fun_div (hasDerivAt_id' _) (by positivity)).log (by positivity)).fun_pow 2).const_mul (π * bb ^ 2)
  rw [hder.deriv]
  field_simp
  ring

end HardSphereCollisionOfAnIon
